import Mathlib

/-!
# Oxygen profile in catalytic removal of hydrogen peroxide

Water crosses a catalyst bed in steady isothermal plug flow; t is contact time. Peroxide decomposes (H₂O₂ → H₂O + ½O₂) with first-order constant ra; excess hydrogen removes oxygen with first-order constant rb. With inlet concentrations pa (peroxide) and oa (oxygen), the peroxide concentration is pa·exp(−ra·t); Osol is the oxygen concentration. Scaled variables are x = ra·t, k = rb/ra, b = 2·oa/pa and y = 2·Osol/pa. For k·b<1 and k≠1, oxygen peaks at x = ln[1+(k−1)(1−k·b)]/(k−1).

In the film theorems, a steady liquid film with transfer coefficient gf separates water and catalyst. There pa and oa are local concentrations in the water, Ocat is the oxygen concentration at the catalyst, and rb is the constant for oxygen consumption at the catalyst, at rate rb·Ocat. The escape fraction is f = gf/(gf+rb). Rates refer to unit bed volume.
-/

open Real

namespace OxygenProfileInCatalyticRemovalOf

/-- For unequal rate constants, the derivative of the oxygen profile Osol with respect to contact time equals the production from peroxide, ra·pa·exp(−ra·t)/2, minus the removal rb·Osol. -/
theorem oxygen_profile_satisfies_balance (t ra rb pa oa Osol : ℝ) (ht : 0 < t) (hra : 0 < ra) (hrb : 0 < rb) (hpa : 0 < pa)
    (hoa : 0 < oa) (hne : 2 * (rb - ra) ≠ 0)
    (eOsol : Osol = oa * exp ((-rb) * t) + ra * pa * (exp ((-ra) * t) - exp ((-rb) * t)) / (2 * (rb - ra))) :
    deriv (fun t ↦ oa * exp ((-rb) * t) + ra * pa * (exp ((-ra) * t) - exp ((-rb) * t)) / (2 * (rb - ra))) t = ra * pa * exp ((-ra) * t) / 2 - rb * Osol := by
  subst eOsol
  have hder : HasDerivAt (fun t ↦ oa * exp ((-rb) * t) + ra * pa * (exp ((-ra) * t) - exp ((-rb) * t)) / (2 * (rb - ra))) _ t :=
    (((hasDerivAt_id' _).const_mul (-rb)).exp.const_mul oa).fun_add (((((hasDerivAt_id' _).const_mul (-ra)).exp.fun_sub ((hasDerivAt_id' _).const_mul (-rb)).exp).const_mul (ra * pa)).div_const (2 * (rb - ra)))
  rw [hder.deriv]
  grind

/-- At zero contact time the oxygen profile equals the inlet concentration oa. -/
theorem oxygen_profile_starts_at_inlet_value (ra rb pa oa : ℝ) (hra : 0 < ra) (hrb : 0 < rb) (hpa : 0 < pa) (hoa : 0 < oa)
    (hne : 2 * (rb - ra) ≠ 0) :
    oa * exp ((-rb) * 0) + ra * pa * (exp ((-ra) * 0) - exp ((-rb) * 0)) / (2 * (rb - ra)) = oa := by
  norm_num

/-- With t = x/ra, rb = k·ra and oa = b·pa/2, the oxygen profile divided by pa/2 equals y = b·exp(−k·x) + (exp(−x) − exp(−k·x))/(k − 1), for k ≠ 1. -/
theorem oxygen_profile_in_scaled_variables (x k b ra pa y : ℝ) (hx : 0 < x) (hk : 0 < k) (hb : 0 < b) (hra : 0 < ra) (hpa : 0 < pa)
    (hne : k - 1 ≠ 0) (hne1 : 2 * (k * ra - ra) ≠ 0)
    (ey : y = b * exp ((-k) * x) + (exp (-x) - exp ((-k) * x)) / (k - 1)) :
    2 * (b * pa / 2 * exp ((-(k * ra)) * (x / ra)) + ra * pa * (exp ((-ra) * (x / ra)) - exp ((-(k * ra)) * (x / ra))) / (2 * (k * ra - ra))) / pa = y := by
  subst ey
  field_simp

/-- For k ≠ 1, the scaled oxygen profile satisfies dy/dx = exp(−x) − k·y. -/
theorem scaled_profile_satisfies_scaled_balance (x k b y : ℝ) (hx : 0 < x) (hk : 0 < k) (hb : 0 < b) (hne : k - 1 ≠ 0)
    (ey : y = b * exp ((-k) * x) + (exp (-x) - exp ((-k) * x)) / (k - 1)) :
    deriv (fun x ↦ b * exp ((-k) * x) + (exp (-x) - exp ((-k) * x)) / (k - 1)) x = exp (-x) - k * y := by
  subst ey
  have hder : HasDerivAt (fun x ↦ b * exp ((-k) * x) + (exp (-x) - exp ((-k) * x)) / (k - 1)) _ x :=
    (((hasDerivAt_id' _).const_mul (-k)).exp.const_mul b).fun_add (((hasDerivAt_id' _).fun_neg.exp.fun_sub ((hasDerivAt_id' _).const_mul (-k)).exp).div_const (k - 1))
  rw [hder.deriv]
  field_simp
  ring

/-- The argument of the logarithm in the position of the oxygen peak, 1 + (k − 1)(1 − k·b), factorises as k·(1 + b·(1 − k)). -/
theorem peak_position_log_argument_factorises (k b : ℝ) (hk : 0 < k) (hb : 0 < b) :
    1 + (k - 1) * (1 - k * b) = k * (1 + b * (1 - k)) := by
  ring

/-- At the concentration Ocat = (gf·oa + ra·pa/2)/(gf + rb), oxygen transfer through the film plus production from peroxide equals consumption at the catalyst. -/
theorem catalyst_oxygen_satisfies_film_balance (ra rb pa oa gf Ocat : ℝ) (hra : 0 < ra) (hrb : 0 < rb) (hpa : 0 < pa) (hoa : 0 < oa)
    (hgf : 0 < gf) (eOcat : Ocat = (gf * oa + ra * pa / 2) / (gf + rb)) :
    gf * (oa - Ocat) + ra * pa / 2 = rb * Ocat := by
  subst eOcat
  field_simp
  ring

/-- With Ocat at its steady value, the net oxygen transfer into the water, −gf·(oa − Ocat), equals f·ra·pa/2 − f·rb·oa. Both production and removal carry the escape fraction f. -/
theorem film_scales_production_and_removal_by_escape_fraction (ra rb pa oa gf Ocat : ℝ) (hra : 0 < ra) (hrb : 0 < rb) (hpa : 0 < pa) (hoa : 0 < oa)
    (hgf : 0 < gf) (eOcat : Ocat = (gf * oa + ra * pa / 2) / (gf + rb)) :
    (-gf) * (oa - Ocat) = gf / (gf + rb) * ra * pa / 2 - gf / (gf + rb) * rb * oa := by
  subst eOcat
  field_simp
  ring

/-- The escape fraction equals one minus the ratio of the overall oxygen removal constant, gf·rb/(gf + rb), to the film coefficient gf. -/
theorem escape_fraction_from_overall_removal_constant (rb gf : ℝ) (hrb : 0 < rb) (hgf : 0 < gf) :
    gf / (gf + rb) = 1 - gf * rb / (gf + rb) / gf := by
  field_simp
  ring

/-- The derivative of the escape fraction with respect to the consumption constant rb, taken at rb = 0, is −1/gf. -/
theorem escape_fraction_slope_at_zero_consumption (gf : ℝ) (hgf : 0 < gf) (hne : gf + 0 ≠ 0) :
    deriv (fun rb ↦ gf / (gf + rb)) 0 = (-1) / gf := by
  have hder : HasDerivAt (fun rb ↦ gf / (gf + rb)) _ 0 :=
    (hasDerivAt_const _ gf).fun_div ((hasDerivAt_id' _).const_add gf) (by positivity)
  rw [hder.deriv]
  field_simp
  ring

end OxygenProfileInCatalyticRemovalOf
